import Mathlib

/-!
# Two algebraic steps in the orthogonality of the Stieltjes–Wigert polynomials

Let x be log-normal, with ln x Gaussian of mean 0 and variance s², and put q = exp(−s²). Its moments are ⟨xⁿ⟩ = q^(−n²/2). The Stieltjes–Wigert polynomials are Sₙ(x) = Σ (−1)^k [n,k] q^(k²−k/2) x^k, summed over k = 0, …, n, where [n,k] is the q-binomial coefficient; in particular [3,1] = [3,2] = 1 + q + q². Their orthogonality is derived by averaging xᵐSₙ term by term and summing with the finite q-binomial theorem, Σ (−1)^k [n,k] q^(k(k−1)/2) τ^k = (1 − τ)(1 − τq)…(1 − τqⁿ⁻¹), at τ = q^(−m). In the theorems, tt is τ, k is the summation index and mr is the power m of x. The symbols q, tt, k and mr are all taken as positive real numbers.
-/

open Real

namespace TwoAlgebraicStepsInTheOrthogonality

/-- The finite q-binomial theorem for n = 3: for positive q and τ, the sum 1 − (1 + q + q²)τ + (1 + q + q²)qτ² − q³τ³ factors as (1 − τ)(1 − τq)(1 − τq²). -/
theorem q_binomial_theorem_degree_three (q tt : ℝ) (hq : 0 < q) (htt : 0 < tt) :
    1 - (1 + q + q ^ 2) * tt + (1 + q + q ^ 2) * q * tt ^ 2 - q ^ 3 * tt ^ 3 = (1 - tt) * (1 - tt * q) * (1 - tt * q ^ 2) := by
  ring

/-- For positive k and m, the exponent k² − k/2 − (m + k)²/2 of q in the kth term of ⟨xᵐSₙ⟩ equals −m²/2 + k(k − 1)/2 − mk. -/
theorem q_exponent_in_averaged_stieltjes_wigert_term (k mr : ℝ) (hk : 0 < k) (hmr : 0 < mr) :
    k ^ 2 - k / 2 - (mr + k) ^ 2 / 2 = (-mr ^ 2) / 2 + k * (k - 1) / 2 - mr * k := by
  ring

end TwoAlgebraicStepsInTheOrthogonality
